import Mathlib

/-!
# Free-electron chains with and without bond alternation: first transition energy and wavelength

N independent π electrons of mass m (N even; a positive real in the theorems) doubly fill the lowest levels of a box of length L = Nl, with l the mean bond length. With constant potential (a symmetric cyanine), level n has energy n²s, where s = h²/(8mL²). The first transition, N/2 → N/2 + 1, has wavelength (hc/e₀)·N²/(N + 1), where e₀ = h²/(8ml²).

In a polyene, bond alternation is modelled by the potential V·cos(πx/l), with amplitude V > 0. Keeping only the box functions N/2 − 1, N/2 and N/2 + 1 gives the transition energy s + V/2 + √(N²s² + V²/4), for N ≥ 4 and V < (N² − 1)s. Kuhn's expression for this energy is (N + 1)s + V(1 − 1/N).
-/

open Real

namespace FreeElectronChainsWithAndWithout

/-- In units of s, the energies (N/2 + 1)² and (N/2)² of the lowest empty and highest filled levels of the uniform chain differ by N + 1. -/
theorem uniform_chain_gap_in_box_units (N : ℝ) (hN : 0 < N) :
    (N / 2 + 1) ^ 2 - (N / 2) ^ 2 = N + 1 := by
  ring

/-- After subtracting s + V/2 from each transition energy, the square of Kuhn's value, (Ns + V(1/2 − 1/N))², minus the square of the three-function value, N²s² + V²/4, equals V((N − 2)s − (N − 1)V/N²). -/
theorem kuhn_vs_three_function_shifted_gap_square_difference (N V s : ℝ) (hN : 0 < N) (hV : 0 < V) (hs : 0 < s) :
    (N * s + V * (1 / 2 - 1 / N)) ^ 2 - N ^ 2 * s ^ 2 - V ^ 2 / 4 = V * ((N - 2) * s - (N - 1) * V / N ^ 2) := by
  field_simp
  ring

/-- In units of hc/e₀, the wavelength N²/(N + 1) of the uniform chain changes by 2 − 2/((N + 1)(N + 3)) when one added vinylene unit takes N to N + 2. -/
theorem uniform_chain_wavelength_shift_per_vinylene_unit (N : ℝ) (hN : 0 < N) :
    (N + 2) ^ 2 / (N + 3) - N ^ 2 / (N + 1) = 2 - 2 / ((N + 1) * (N + 3)) := by
  field_simp
  ring

end FreeElectronChainsWithAndWithout
